import Mathlib

/-!
# Solubility of an AlOOH film as a function of proton activity

An AlOOH film is in equilibrium with water at fixed temperature and pressure. Dissolved aluminium is only Al³⁺ and Al(OH)₄⁻. The activity of the film and the activity coefficients of both ions are constant, and the activity of water is 1. Concentrations are divided by 1 mol/L.

h is the proton activity. The concentration of Al³⁺ is A·h³ and that of Al(OH)₄⁻ is B/h, with A and B positive constants. The solubility is their sum, A·h³ + B/h.

h⁎ is the positive proton activity at which the derivative of the solubility with respect to h is zero, so that B = 3·A·h⁎⁴. t is the ratio h/h⁎. In terms of t, the solubility is A·h⁎³·(t³ + 3/t), which equals 4·A·h⁎³ at t = 1.
-/

open Real

namespace SolubilityOfAnAloohFilmAs

/-- The derivative of the solubility A·h³ + B/h with respect to the proton activity h is 3·A·h² − B/h². -/
theorem deriv_solubility_wrt_proton_activity (A B h : ℝ) (hA : 0 < A) (hB : 0 < B) (hh : 0 < h) :
    deriv (fun h ↦ A * h ^ 3 + B / h) h = 3 * A * h ^ 2 - B / h ^ 2 := by
  have hder : HasDerivAt (fun h ↦ A * h ^ 3 + B / h) _ h :=
    (((hasDerivAt_id' _).fun_pow 3).const_mul A).fun_add ((hasDerivAt_const _ B).fun_div (hasDerivAt_id' _) (by positivity))
  rw [hder.deriv]
  ring

/-- The solubility at proton activity t·h⁎ minus the solubility at h⁎, both in units of A·h⁎³, equals (t − 1)²·(t² + 2t + 3)/t. -/
theorem solubility_difference_from_stationary_point_factored (t : ℝ) (ht : 0 < t) :
    t ^ 3 + 3 / t - 4 = (t - 1) ^ 2 * (t ^ 2 + 2 * t + 3) / t := by
  field_simp
  ring

end SolubilityOfAnAloohFilmAs
